import Mathlib

/-!
# Triangle energies and loop-expansion identities for the triangular and kagome Ising antiferromagnets

Ising spins sᵢ = ±1 on the triangular (z = 6 neighbours) or kagome (z = 4) lattice have energy Jx·Σsᵢsⱼ − hh·Σsᵢ, with antiferromagnetic nearest-neighbour coupling Jx > 0 and field hh > 0, measured as an energy. The energy per site is the mean over elementary triangles of ε(σ) = z·Jx·(σ²−3)/12 − hh·σ/3, where σ is the sum of a triangle's three spins.

In zero field, with Kb = Jx/(kT) at temperature T (k is Boltzmann's constant), a triangle's Boltzmann factor is exp(−Kb·p), where p = s₁s₂+s₂s₃+s₃s₁. Its linear form is exp(Kb)·aa·(1−tt·p), with yy = exp(−4Kb), aa = (3+yy)/4 and tt = (1−yy)/(3+yy). The zero-field partition functions lead to a sum over honeycomb-lattice loops with weight x per bond. Its Kac–Ward determinant is taken as given: P = 1 + 3x⁴ − 2x²(1−x²)[cos θ + cos φ + cos(θ+φ)], with Bloch phases θ and φ.
-/

open Real

namespace TriangleEnergiesAndLoopExpansionIdentities

/-- A triangle with two up spins and one down spin has ε(1) = −z·Jx/6 − hh/3. -/
theorem triangle_energy_two_up_one_down (Jx hh z : ℝ) (hJx : 0 < Jx) (hhh : 0 < hh) (hz : 0 < z) :
    z * Jx * (1 ^ 2 - 3) / 12 - hh * 1 / 3 = (-z) * Jx / 6 - hh / 3 := by
  ring

/-- A triangle with three up spins has ε(3) = z·Jx/2 − hh. -/
theorem triangle_energy_all_up (Jx hh z : ℝ) (hJx : 0 < Jx) (hhh : 0 < hh) (hz : 0 < z) :
    z * Jx * (3 ^ 2 - 3) / 12 - hh * 3 / 3 = z * Jx / 2 - hh := by
  ring

/-- The value of ε for a triangle with two down spins and one up spin exceeds that for two up spins and one down spin by ε(−1) − ε(1) = 2·hh/3. -/
theorem triangle_energy_two_down_minus_two_up (Jx hh z : ℝ) (hJx : 0 < Jx) (hhh : 0 < hh) (hz : 0 < z) :
    z * Jx * ((-1) ^ 2 - 3) / 12 - hh * (-1) / 3 - (z * Jx * (1 ^ 2 - 3) / 12 - hh * 1 / 3) = 2 * hh / 3 := by
  ring

/-- The value of ε for a triangle with three down spins exceeds that for three up spins by ε(−3) − ε(3) = 2·hh. -/
theorem triangle_energy_all_down_minus_all_up (Jx hh z : ℝ) (hJx : 0 < Jx) (hhh : 0 < hh) (hz : 0 < z) :
    z * Jx * ((-3) ^ 2 - 3) / 12 - hh * (-3) / 3 - (z * Jx * (3 ^ 2 - 3) / 12 - hh * 3 / 3) = 2 * hh := by
  ring

/-- The difference in ε between a triangle with three up spins and one with two up spins and one down spin is ε(3) − ε(1) = 2(z·Jx − hh)/3. -/
theorem triangle_energy_all_up_minus_two_up (Jx hh z : ℝ) (hJx : 0 < Jx) (hhh : 0 < hh) (hz : 0 < z) :
    z * Jx * (3 ^ 2 - 3) / 12 - hh * 3 / 3 - (z * Jx * (1 ^ 2 - 3) / 12 - hh * 1 / 3) = 2 * (z * Jx - hh) / 3 := by
  ring

/-- For a triangle whose spins are not all equal (p = −1), the linear form exp(Kb)·aa·(1 + tt) equals the zero-field Boltzmann factor exp(Kb). -/
theorem linear_form_eq_boltzmann_factor_for_mixed_triangle (Kb yy aa tt : ℝ) (hKb : 0 < Kb) (eyy : yy = exp ((-4) * Kb)) (eaa : aa = (3 + yy) / 4)
    (ett : tt = (1 - yy) / (3 + yy)) :
    exp Kb * aa * (1 + tt) = exp Kb := by
  subst ett eaa eyy
  field_simp
  ring

/-- At the centre of the Brillouin zone, θ = φ = 0, the expression P for the honeycomb Kac–Ward determinant equals (1 − 3x²)². -/
theorem kac_ward_determinant_at_zone_centre (x : ℝ) (hx : 0 < x) :
    1 + 3 * x ^ 4 - 2 * x ^ 2 * (1 - x ^ 2) * (cos 0 + cos 0 + cos (0 + 0)) = (1 - 3 * x ^ 2) ^ 2 := by
  simp
  ring

end TriangleEnergiesAndLoopExpansionIdentities
